import Mathlib

/-!
# Packed length of the spin-summed four-particle density matrix

The spin-summed four-particle reduced density matrix (4-RDM) of NEVPT2 has four pairs of active orbital indices. The symbol y is the number of active spatial orbitals, treated as a positive real number, so the full array has y⁸ elements. For a real state it is unchanged by the 24 permutations of the pairs and by transposing all pairs at once. By Burnside's lemma, the packed length (the number of elements to keep) is the mean number of index tuples fixed by these 48 operations. The cycle types (1,1,1,1), (2,1,1), (2,2), (3,1), (4) occur 1, 6, 3, 8, 6 times. Without transposition each cycle leaves y² choices; with transposition an odd cycle leaves y and an even cycle y². This counting is taken as given; the theorems prove the polynomial identities for the packed length.
-/

open Real

namespace PackedLengthOfTheSpinSummed

/-- The fixed-tuple counts of the five cycle types, weighted by how often each occurs and taken without and with transposition, add up to y⁸ + 6y⁶ + 21y⁴ + 20y². -/
theorem burnside_fixed_tuple_counts_sum (y : ℝ) (hy : 0 < y) :
    y ^ 8 + 6 * y ^ 6 + 3 * y ^ 4 + 8 * y ^ 4 + 6 * y ^ 2 + y ^ 4 + 6 * y ^ 4 + 3 * y ^ 4 + 8 * y ^ 2 + 6 * y ^ 2 = y ^ 8 + 6 * y ^ 6 + 21 * y ^ 4 + 20 * y ^ 2 := by
  ring

/-- The packed length (y⁸ + 6y⁶ + 21y⁴ + 20y²)/48 equals half the sum of y²(y² + 1)(y² + 2)(y² + 3)/24, y(y + 1)(y + 2)(y + 3)/24, m·y(y + 1)/2 and m(m + 1)/2, where m = y(y − 1)/2. -/
theorem packed_length_eq_half_sum_of_binomial_terms (y : ℝ) (hy : 0 < y) :
    (y ^ 2 * (y ^ 2 + 1) * (y ^ 2 + 2) * (y ^ 2 + 3) / 24 + y * (y + 1) * (y + 2) * (y + 3) / 24 + y * (y - 1) / 2 * y * (y + 1) / 2 + y * (y - 1) / 2 * (y * (y - 1) / 2 + 1) / 2) / 2 = (y ^ 8 + 6 * y ^ 6 + 21 * y ^ 4 + 20 * y ^ 2) / 48 := by
  ring

end PackedLengthOfTheSpinSummed
